import Mathlib

/-!
# Third virial coefficient of the square-well fluid and its sticky-sphere limit

Identical classical particles interact pairwise through a square well with core diameter 1, range L>1 and depth ε. Put x = exp(ε/kT)−1, v = π/6 (particle volume) and b0 = 4v. Taken as given are the virial coefficients B₂ = b0[1−(L³−1)x] and B₃ = −Wtri/3, where Wtri integrates the product of Mayer functions around a triangle, and the configuration integral I(a,a,c) = π²c³(32a³−18a²c+c³)/18, c≤2a, over triangles with sides below a, a, c.

For L≤2, the polynomials Pp and Qq give I(1,1,L) and I(L,L,1) in units of π²/18, and Kih = 5−c1·x+c2·x²−c3·x³ is Kihara's expression for 8B₃/b0². The polynomials p1, p2 are factors of c1, c2; m1, m2, m3 are the integrals of r, r², r³ over 1≤r≤L. The inverse stickiness parameter y satisfies B₂/v = 4−y, xfix is the corresponding x, and Bst is the limit of B₃/v² as L→1 at fixed y.
-/

open Real

namespace ThirdVirialCoefficientOfTheSquare

/-- The formula for I(a,a,c) at a = c = L gives I(L,L,L) = 15L⁶ in units of π²/18. -/
theorem triangle_integral_three_well_ranges (L : ℝ) (hL : 0 < L) :
    π ^ 2 * L ^ 3 * (32 * L ^ 3 - 18 * L ^ 2 * L + L ^ 3) / 18 = π ^ 2 * 15 * L ^ 6 / 18 := by
  ring

/-- The formula for I(a,a,c) at a = L, c = 1 gives Qq = 32L³ − 18L² + 1 in units of π²/18. -/
theorem triangle_integral_two_well_ranges_one_core (L Qq : ℝ) (hL : 0 < L) (eQq : Qq = 32 * L ^ 3 - 18 * L ^ 2 + 1) :
    π ^ 2 * 1 ^ 3 * (32 * L ^ 3 - 18 * L ^ 2 * 1 + 1 ^ 3) / 18 = π ^ 2 * Qq / 18 := by
  subst eQq
  ring

/-- The formula for I(a,a,c) at a = 1, c = L gives Pp = L⁶ − 18L⁴ + 32L³ in units of π²/18. -/
theorem triangle_integral_two_cores_one_well_range (L Pp : ℝ) (hL : 0 < L) (ePp : Pp = L ^ 6 - 18 * L ^ 4 + 32 * L ^ 3) :
    π ^ 2 * L ^ 3 * (32 * 1 ^ 3 - 18 * 1 ^ 2 * L + L ^ 3) / 18 = π ^ 2 * Pp / 18 := by
  subst ePp
  ring

/-- Collecting powers of x in 5(1+x)³ − Pp·x(1+x)² + Qq·x²(1+x) − 5L⁶x³ gives Kihara's expression 5 − c1·x + c2·x² − c3·x³. -/
theorem collecting_powers_gives_kihara_polynomial (x L c1 c2 c3 Kih Pp Qq : ℝ) (hx : 0 < x) (hL : 0 < L)
    (ec1 : c1 = L ^ 6 - 18 * L ^ 4 + 32 * L ^ 3 - 15)
    (ec2 : c2 = (-2) * L ^ 6 + 36 * L ^ 4 - 32 * L ^ 3 - 18 * L ^ 2 + 16)
    (ec3 : c3 = 6 * (L ^ 2 - 1) ^ 3) (eKih : Kih = 5 - c1 * x + c2 * x ^ 2 - c3 * x ^ 3)
    (ePp : Pp = L ^ 6 - 18 * L ^ 4 + 32 * L ^ 3) (eQq : Qq = 32 * L ^ 3 - 18 * L ^ 2 + 1) :
    5 * (1 + x) ^ 3 - Pp * x * (1 + x) ^ 2 + Qq * x ^ 2 * (1 + x) - 5 * L ^ 6 * x ^ 3 = Kih := by
  subst eQq ePp eKih ec3 ec2 ec1
  ring

/-- Let Wtri = x³I(L,L,L) − 3x²(1+x)I(L,L,1) + 3x(1+x)²I(1,1,L) − (1+x)³I(1,1,1), with each I given by the formula for I(a,a,c). Then 8(−Wtri/3)/b0² equals Kihara's expression. -/
theorem reduced_triangle_sum_eq_kihara_polynomial (x L c1 c2 c3 Kih Wtri b0 : ℝ) (hx : 0 < x) (hL : 0 < L)
    (ec1 : c1 = L ^ 6 - 18 * L ^ 4 + 32 * L ^ 3 - 15)
    (ec2 : c2 = (-2) * L ^ 6 + 36 * L ^ 4 - 32 * L ^ 3 - 18 * L ^ 2 + 16)
    (ec3 : c3 = 6 * (L ^ 2 - 1) ^ 3) (eKih : Kih = 5 - c1 * x + c2 * x ^ 2 - c3 * x ^ 3)
    (eWtri : Wtri = x ^ 3 * (π ^ 2 * L ^ 3 * (32 * L ^ 3 - 18 * L ^ 2 * L + L ^ 3) / 18) - 3 * x ^ 2 * (1 + x) * (π ^ 2 * 1 ^ 3 * (32 * L ^ 3 - 18 * L ^ 2 * 1 + 1 ^ 3) / 18) + 3 * x * (1 + x) ^ 2 * (π ^ 2 * L ^ 3 * (32 * 1 ^ 3 - 18 * 1 ^ 2 * L + L ^ 3) / 18) - (1 + x) ^ 3 * (π ^ 2 * 1 ^ 3 * (32 * 1 ^ 3 - 18 * 1 ^ 2 * 1 + 1 ^ 3) / 18))
    (eb0 : b0 = 2 * π / 3) :
    8 * ((-Wtri) / 3) / b0 ^ 2 = Kih := by
  subst eb0 eWtri eKih ec3 ec2 ec1
  field_simp
  ring

/-- The polynomial Pp differs from 32, its value at a range of two diameters, by (L−2)³(L³ + 6L² + 6L + 4). -/
theorem two_core_polynomial_sub_32_has_triple_zero_at_two (L Pp : ℝ) (hL : 0 < L) (ePp : Pp = L ^ 6 - 18 * L ^ 4 + 32 * L ^ 3) :
    Pp - 32 = (L - 2) ^ 3 * (L ^ 3 + 6 * L ^ 2 + 6 * L + 4) := by
  subst ePp
  ring

/-- The combination 72(m1² − 2·m1·m3 + 2·m2²) of moments over the well equals c2, the coefficient of x² in Kihara's expression. -/
theorem c2_from_well_moments (L c2 m1 m2 m3 : ℝ) (hL : 0 < L)
    (ec2 : c2 = (-2) * L ^ 6 + 36 * L ^ 4 - 32 * L ^ 3 - 18 * L ^ 2 + 16)
    (em1 : m1 = (L ^ 2 - 1) / 2) (em2 : m2 = (L ^ 3 - 1) / 3) (em3 : m3 = (L ^ 4 - 1) / 4) :
    72 * (m1 ^ 2 - 2 * m1 * m3 + 2 * m2 ^ 2) = c2 := by
  subst em3 em2 em1 ec2
  ring

/-- When the Mayer function in the well has the value xfix = y/(4(L³−1)), the reduced second virial coefficient B₂/v = 4[1 − (L³−1)·xfix] equals 4 − y. -/
theorem well_strength_for_fixed_second_virial_coefficient (y L xfix : ℝ) (hy : 0 < y) (hL : 0 < L) (hne : 4 * (L ^ 3 - 1) ≠ 0)
    (exfix : xfix = y / (4 * (L ^ 3 - 1))) :
    4 * (1 - (L ^ 3 - 1) * xfix) = 4 - y := by
  subst exfix
  grind

/-- The coefficient c1 is the well width L − 1 times p1 = L⁵ + L⁴ − 17L³ + 15L² + 15L + 15. -/
theorem c1_factors_through_well_width (L c1 p1 : ℝ) (hL : 0 < L) (ec1 : c1 = L ^ 6 - 18 * L ^ 4 + 32 * L ^ 3 - 15)
    (ep1 : p1 = L ^ 5 + L ^ 4 - 17 * L ^ 3 + 15 * L ^ 2 + 15 * L + 15) :
    (L - 1) * p1 = c1 := by
  subst ep1 ec1
  ring

/-- The coefficient c2 is the squared well width (L − 1)² times p2 = −2L⁴ − 4L³ + 30L² + 32L + 16. -/
theorem c2_factors_through_well_width_squared (L c2 p2 : ℝ) (hL : 0 < L)
    (ec2 : c2 = (-2) * L ^ 6 + 36 * L ^ 4 - 32 * L ^ 3 - 18 * L ^ 2 + 16)
    (ep2 : p2 = (-2) * L ^ 4 - 4 * L ^ 3 + 30 * L ^ 2 + 32 * L + 16) :
    (L - 1) ^ 2 * p2 = c2 := by
  subst ep2 ec2
  ring

/-- In terms of u = y − 6, the sticky-sphere coefficient Bst = 10 − 5y + y² − y³/18 equals 4 + u − u³/18, a cubic with no quadratic term. -/
theorem sticky_third_virial_coefficient_as_depressed_cubic (y Bst : ℝ) (hy : 0 < y) (eBst : Bst = 10 - 5 * y + y ^ 2 - y ^ 3 / 18) :
    4 + (y - 6) - (y - 6) ^ 3 / 18 = Bst := by
  subst eBst
  ring

end ThirdVirialCoefficientOfTheSquare
